import Mathlib

/-!
# One fermion on two levels: ingredients of the saddle-point estimate of the canonical partition function

Non-interacting fermions occupy two levels with energies 0 and Δ at temperature T. The only variable in the theorems is w = exp(−Δ/(2k_BT)) > 0, so the upper level has Boltzmann factor w². At fugacity z the grand partition function is Ξ(z) = (1 + z)(1 + zw²). Requiring a mean particle number of one fixes the fugacity z₀ = 1/w. The mean occupations are then n₀ = 1/(1 + w) for the lower level and n₁ = w/(1 + w) for the upper level, and the grand canonical variance of the particle number is var N = n₀(1 − n₀) + n₁(1 − n₁). These expressions are taken as premises. The theorems simplify var N and Ξ(z₀)/z₀, the two quantities entering the Gaussian saddle-point estimate (Ξ(z₀)/z₀)/√(2π var N) of the canonical partition function for one fermion.
-/

open Real

namespace OneFermionOnTwoLevelsIngredients

/-- With occupations n₀ = 1/(1 + w) and n₁ = w/(1 + w), the particle number variance n₀(1 − n₀) + n₁(1 − n₁) equals 2w/(1 + w)². -/
theorem two_level_fermion_number_variance (w : ℝ) (hw : 0 < w) :
    1 / (1 + w) * (1 - 1 / (1 + w)) + w / (1 + w) * (1 - w / (1 + w)) = 2 * w / (1 + w) ^ 2 := by
  field_simp
  ring

/-- At fugacity z₀ = 1/w, the grand partition function Ξ(z₀) = (1 + z₀)(1 + z₀w²) divided by z₀ equals (1 + w)². -/
theorem two_level_grand_partition_function_over_fugacity (w : ℝ) (hw : 0 < w) :
    (1 + 1 / w) * (1 + w ^ 2 / w) * w = (1 + w) ^ 2 := by
  field_simp
  ring

end OneFermionOnTwoLevelsIngredients
